import Mathlib

/-!
# Evaporation of a metal halide layer when the heat of sublimation varies with temperature

A metal halide layer evaporates at uniform temperature Ts, keeping its bulk vapour pressure P. The vapour is ideal, the solid's volume is neglected, no molecules return, and the evaporation coefficient is constant, so the Hertz–Knudsen flux is proportional to P/√Ts. Rs is the gas constant and Ls is the molar heat of sublimation at the reference temperature Trs. If this heat is constant, P is proportional to exp(−Ls/(Rs·Ts)). If instead the molar heat capacity of the vapour minus that of the solid is cs·Rs, with cs a constant pure number, the heat is Ls + cs·Rs·(Ts − Trs). Integrating the Clausius–Clapeyron equation then gives ln(P(Ts)/P(Trs)) = (Ls/Rs − cs·Trs)(1/Trs − 1/Ts) + cs·ln(Ts/Trs), which is taken as given. Write g(Ts) = ln(Ts/Trs) + Trs/Ts − 1. In the theorems, log is the natural logarithm, and Ts, Trs, Ls and Rs are positive.
-/

open Real

namespace EvaporationOfAMetalHalideLayer

/-- For a constant heat of sublimation, the logarithm of the flux's temperature-dependent factor, exp(−Ls/(Rs·Ts))/√Ts, has derivative (Ls/(Rs·Ts) − 1/2)/Ts with respect to Ts. -/
theorem deriv_log_flux_at_constant_heat_of_sublimation (Ts Ls Rs : ℝ) (hTs : 0 < Ts) (hLs : 0 < Ls) (hRs : 0 < Rs) :
    deriv (fun Ts ↦ log (exp ((-Ls) / (Rs * Ts)) / √Ts)) Ts = (Ls / (Rs * Ts) - 1 / 2) / Ts := by
  have hder : HasDerivAt (fun Ts ↦ log (exp ((-Ls) / (Rs * Ts)) / √Ts)) _ Ts :=
    (((hasDerivAt_const _ (-Ls)).fun_div ((hasDerivAt_id' _).const_mul Rs) (by positivity)).exp.fun_div ((hasDerivAt_id' _).sqrt (by positivity)) (by positivity)).log (by positivity)
  rw [hder.deriv]
  field_simp
  rw [Real.sq_sqrt (by positivity)]
  ring

/-- The integrated Clausius–Clapeyron expression for ln(P(Ts)/P(Trs)) equals the constant-heat part Ls/(Rs·Trs) − Ls/(Rs·Ts) plus the correction cs·g(Ts). -/
theorem log_pressure_ratio_eq_constant_heat_part_add_correction (Ts Trs Ls Rs cs : ℝ) (hTs : 0 < Ts) (hTrs : 0 < Trs) (hLs : 0 < Ls) (hRs : 0 < Rs) :
    (Ls / Rs - cs * Trs) * (1 / Trs - 1 / Ts) + cs * log (Ts / Trs) = Ls / (Rs * Trs) - Ls / (Rs * Ts) + cs * (log (Ts / Trs) + Trs / Ts - 1) := by
  field_simp
  ring

/-- The function g(Ts) = ln(Ts/Trs) + Trs/Ts − 1 in the vapour pressure correction has derivative (Ts − Trs)/Ts² with respect to Ts. -/
theorem deriv_pressure_correction_function (Ts Trs : ℝ) (hTs : 0 < Ts) (hTrs : 0 < Trs) :
    deriv (fun Ts ↦ log (Ts / Trs) + Trs / Ts - 1) Ts = (Ts - Trs) / Ts ^ 2 := by
  have hder : HasDerivAt (fun Ts ↦ log (Ts / Trs) + Trs / Ts - 1) _ Ts :=
    ((((hasDerivAt_id' _).div_const Trs).log (by positivity)).fun_add ((hasDerivAt_const _ Trs).fun_div (hasDerivAt_id' _) (by positivity))).sub_const 1
  rw [hder.deriv]
  field_simp
  ring

end EvaporationOfAMetalHalideLayer
